import Mathlib

/-!
# Sensitivity of a reciprocal lattice node and of hexagonal lattice constants in X-ray diffraction

A rhombohedral crystal such as Bi₂Te₃, described on hexagonal axes with lattice constants a and c, is mounted with its threefold axis along z. X-rays of wavelength aa undergo single elastic scattering. A reflection at the full scattering angle tt (that is, 2θ) belongs to a reciprocal lattice vector H of length |H| = 2 sin(tt/2)/aa, without a factor 2π. With ww the inclination of H from +z, its axial component is z = |H| cos ww. Angles are in radians.

For indices h, k, l, the angles obey 4 sin²(tt/2) = xs·(h² + hk + k²) + zs·l², with the fit parameters xs = 4aa²/(3a²) and zs = aa²/c². Thus a = 2aa/√(3xs) and c = aa/√zs. The theorems give derivatives used in first-order error propagation. All variables are taken positive.
-/

open Real

namespace SensitivityOfAReciprocalLatticeNode

/-- At fixed wavelength and inclination, the derivative of the axial component z of H with respect to the full scattering angle tt is cos(tt/2) cos(ww)/aa. -/
theorem axial_component_deriv_scattering_angle (aa tt ww : ℝ) (haa : 0 < aa) (htt : 0 < tt) (hww : 0 < ww) :
    deriv (fun tt ↦ 2 * sin (tt / 2) * cos ww / aa) tt = cos (tt / 2) * cos ww / aa := by
  have hder : HasDerivAt (fun tt ↦ 2 * sin (tt / 2) * cos ww / aa) _ tt :=
    ((((hasDerivAt_id' _).div_const 2).sin.const_mul 2).mul_const (cos ww)).div_const aa
  rw [hder.deriv]
  ring

/-- At fixed wavelength and scattering angle, the derivative of the axial component z of H with respect to the inclination ww is −|H| sin ww, where |H| = 2 sin(tt/2)/aa. -/
theorem axial_component_deriv_inclination (aa tt ww : ℝ) (haa : 0 < aa) (htt : 0 < tt) (hww : 0 < ww) :
    deriv (fun ww ↦ 2 * sin (tt / 2) * cos ww / aa) ww = (-(2 * sin (tt / 2) / aa)) * sin ww := by
  have hder : HasDerivAt (fun ww ↦ 2 * sin (tt / 2) * cos ww / aa) _ ww :=
    ((hasDerivAt_id' _).cos.const_mul (2 * sin (tt / 2))).div_const aa
  rw [hder.deriv]
  ring

/-- At fixed wavelength, the logarithm of the lattice constant a = 2aa/√(3xs) has the derivative −1/(2xs) with respect to the fit parameter xs. -/
theorem log_lattice_constant_a_deriv_fit_parameter (aa xs : ℝ) (haa : 0 < aa) (hxs : 0 < xs) :
    deriv (fun xs ↦ log (2 * aa / √(3 * xs))) xs = (-1) / (2 * xs) := by
  have hder : HasDerivAt (fun xs ↦ log (2 * aa / √(3 * xs))) _ xs :=
    ((hasDerivAt_const _ (2 * aa)).fun_div (((hasDerivAt_id' _).const_mul 3).sqrt (by positivity)) (by positivity)).log (by positivity)
  rw [hder.deriv]
  field_simp
  rw [Real.sq_sqrt (by positivity)]
  ring

/-- At fixed wavelength, the logarithm of the lattice constant c = aa/√zs has the derivative −1/(2zs) with respect to the fit parameter zs. -/
theorem log_lattice_constant_c_deriv_fit_parameter (aa zs : ℝ) (haa : 0 < aa) (hzs : 0 < zs) :
    deriv (fun zs ↦ log (aa / √zs)) zs = (-1) / (2 * zs) := by
  have hder : HasDerivAt (fun zs ↦ log (aa / √zs)) _ zs :=
    ((hasDerivAt_const _ aa).fun_div ((hasDerivAt_id' _).sqrt (by positivity)) (by positivity)).log (by positivity)
  rw [hder.deriv]
  field_simp
  rw [Real.sq_sqrt (by positivity)]
  ring

end SensitivityOfAReciprocalLatticeNode
